import Mathlib

/-!
# The Mollow spectrum of a driven two-level atom: characteristic cubic and line weights

A two-level atom with spontaneous decay rate Ga (Γ) is driven with Rabi frequency Om (Ω) and detuning De (Δ, laser minus atom), in the rotating-wave and Born–Markov approximations. The Bloch equations have the characteristic polynomial fz = f(z); Bn abbreviates Γ²+Ω²/2 and Dn abbreviates Δ²+Γ²/4+Ω²/2. The inelastic spectrum at angular frequency offset x from the laser is (2Γp²/π)Re[N(ix)/f(ix)], with stationary excited population p and N(z) = (z+Γ)²+Ω²/2. On resonance, pres is p, Ares is the residue of N/f at the real root, and ares is the real part of its residues at the complex roots (for Ω > Γ/4). In the limit √(Ω²+Δ²) ≫ Γ, th is the angle θ with cos θ = Δ/√(Ω²+Δ²), plim is p, and Rce is the inelastic central line's area (photon rate) divided by Γ. The expressions for these quantities are taken as given.
-/

open Real

namespace TheMollowSpectrumOfADriven

/-- The form (z+Γ)[(z+Γ/2)²+Δ²] + Ω²(z+Γ/2) of the characteristic polynomial expands to z³ + 2Γz² + (Ω²+Δ²+5Γ²/4)z + Γ(Ω²/2+Δ²+Γ²/4). -/
theorem characteristic_cubic_expanded (Ga Om De z fz : ℝ) (hGa : 0 < Ga) (hOm : 0 < Om)
    (efz : fz = z ^ 3 + 2 * Ga * z ^ 2 + (Om ^ 2 + De ^ 2 + 5 * Ga ^ 2 / 4) * z + Ga * (Om ^ 2 / 2 + De ^ 2 + Ga ^ 2 / 4)) :
    (z + Ga) * ((z + Ga / 2) ^ 2 + De ^ 2) + Om ^ 2 * (z + Ga / 2) = fz := by
  subst efz
  ring

/-- In terms of Bn and Dn, the characteristic polynomial is z³ + 2Γz² + (Dn+Bn)z + Γ·Dn. -/
theorem characteristic_cubic_in_abbreviations (Ga Om De z Bn Dn fz : ℝ) (hGa : 0 < Ga) (hOm : 0 < Om) (eBn : Bn = Ga ^ 2 + Om ^ 2 / 2)
    (eDn : Dn = De ^ 2 + Ga ^ 2 / 4 + Om ^ 2 / 2)
    (efz : fz = z ^ 3 + 2 * Ga * z ^ 2 + (Om ^ 2 + De ^ 2 + 5 * Ga ^ 2 / 4) * z + Ga * (Om ^ 2 / 2 + De ^ 2 + Ga ^ 2 / 4)) :
    z ^ 3 + 2 * Ga * z ^ 2 + (Dn + Bn) * z + Ga * Dn = fz := by
  subst efz eDn eBn
  ring

/-- At Ω = 0, the line-shape factor (x²+Γ²+Ω²/2)/|f(ix)|² of the inelastic spectrum equals 1/([(x−Δ)²+Γ²/4][(x+Δ)²+Γ²/4]). -/
theorem line_shape_factorises_at_zero_drive (Ga De x : ℝ) (hGa : 0 < Ga)
    (hne : Ga ^ 2 * (0 ^ 2 / 2 + De ^ 2 + Ga ^ 2 / 4 - 2 * x ^ 2) ^ 2 + x ^ 2 * (0 ^ 2 + De ^ 2 + 5 * Ga ^ 2 / 4 - x ^ 2) ^ 2 ≠ 0)
    (hne1 : ((x - De) ^ 2 + Ga ^ 2 / 4) * ((x + De) ^ 2 + Ga ^ 2 / 4) ≠ 0) :
    (x ^ 2 + (Ga ^ 2 + 0 ^ 2 / 2)) / (Ga ^ 2 * (0 ^ 2 / 2 + De ^ 2 + Ga ^ 2 / 4 - 2 * x ^ 2) ^ 2 + x ^ 2 * (0 ^ 2 + De ^ 2 + 5 * Ga ^ 2 / 4 - x ^ 2) ^ 2) = 1 / (((x - De) ^ 2 + Ga ^ 2 / 4) * ((x + De) ^ 2 + Ga ^ 2 / 4)) := by
  grind

/-- At z = −Γ the characteristic polynomial has the value −ΓΩ²/2, for any detuning. -/
theorem characteristic_cubic_at_minus_decay_rate (Ga Om De : ℝ) (hGa : 0 < Ga) (hOm : 0 < Om) :
    (-Ga) ^ 3 + 2 * Ga * (-Ga) ^ 2 + (Om ^ 2 + De ^ 2 + 5 * Ga ^ 2 / 4) * (-Ga) + Ga * (Om ^ 2 / 2 + De ^ 2 + Ga ^ 2 / 4) = (-Ga) * Om ^ 2 / 2 := by
  ring

/-- At z = −Γ/2 the characteristic polynomial has the value ΓΔ²/2. -/
theorem characteristic_cubic_at_minus_half_decay_rate (Ga Om De : ℝ) (hGa : 0 < Ga) (hOm : 0 < Om) :
    ((-Ga) / 2) ^ 3 + 2 * Ga * ((-Ga) / 2) ^ 2 + (Om ^ 2 + De ^ 2 + 5 * Ga ^ 2 / 4) * ((-Ga) / 2) + Ga * (Om ^ 2 / 2 + De ^ 2 + Ga ^ 2 / 4) = Ga * De ^ 2 / 2 := by
  ring

/-- On resonance, the residue (2Ω²+Γ²)/(4Ω²) belonging to the central line equals 1/(4p), where p is the excited population. -/
theorem resonant_central_residue_from_population (Ga Om Ares pres : ℝ) (hGa : 0 < Ga) (hOm : 0 < Om)
    (hne : 4 * (0 ^ 2 + Ga ^ 2 / 4 + Om ^ 2 / 2) ≠ 0) (hne1 : 4 * pres ≠ 0)
    (eAres : Ares = (2 * Om ^ 2 + Ga ^ 2) / (4 * Om ^ 2))
    (epres : pres = Om ^ 2 / (4 * (0 ^ 2 + Ga ^ 2 / 4 + Om ^ 2 / 2))) :
    Ares = 1 / (4 * pres) := by
  subst epres eAres
  field_simp
  ring

/-- On resonance, with ares = (2Ω²−Γ²)/(8Ω²), the quantity 2p·ares, which is the area of one sideband divided by the total photon rate Γp, equals p − 1/4. -/
theorem resonant_sideband_share_from_population (Ga Om ares pres : ℝ) (hGa : 0 < Ga) (hOm : 0 < Om)
    (hne : 4 * (0 ^ 2 + Ga ^ 2 / 4 + Om ^ 2 / 2) ≠ 0)
    (eares : ares = (2 * Om ^ 2 - Ga ^ 2) / (8 * Om ^ 2))
    (epres : pres = Om ^ 2 / (4 * (0 ^ 2 + Ga ^ 2 / 4 + Om ^ 2 / 2))) :
    2 * pres * ares = pres - 1 / 4 := by
  subst epres eares
  field_simp
  ring

/-- On resonance, the relative sideband area p − 1/4 equals (2Ω²−Γ²)/[4(2Ω²+Γ²)]. -/
theorem resonant_sideband_share_closed_form (Ga Om pres : ℝ) (hGa : 0 < Ga) (hOm : 0 < Om)
    (hne : 4 * (0 ^ 2 + Ga ^ 2 / 4 + Om ^ 2 / 2) ≠ 0)
    (epres : pres = Om ^ 2 / (4 * (0 ^ 2 + Ga ^ 2 / 4 + Om ^ 2 / 2))) :
    pres - 1 / 4 = (2 * Om ^ 2 - Ga ^ 2) / (4 * (2 * Om ^ 2 + Ga ^ 2)) := by
  subst epres
  field_simp
  ring

/-- With the limiting population p = sin²θ/[2(1+cos²θ)], the product of 2p² and the limiting central residue (sin²θ)/2 equals sin⁶θ/[4(1+cos²θ)²], the area of the inelastic central line divided by Γ. -/
theorem central_line_area_for_separated_lines (th Rce plim : ℝ) (hth : 0 < th) (hne : 4 * (1 + (cos th) ^ 2) ^ 2 ≠ 0)
    (hne1 : 2 * (1 + (cos th) ^ 2) ≠ 0)
    (eRce : Rce = (sin th) ^ 6 / (4 * (1 + (cos th) ^ 2) ^ 2))
    (eplim : plim = (sin th) ^ 2 / (2 * (1 + (cos th) ^ 2))) :
    2 * plim ^ 2 * (sin th) ^ 2 / 2 = Rce := by
  subst eplim eRce
  field_simp
  ring

end TheMollowSpectrumOfADriven
